import Mathlib

/-!
# Parameter counting and Zeeman splittings of a boron acceptor in silicon

A boron acceptor in silicon is modelled as an isolated j = 3/2 quartet with Td symmetry, to first order in the field B.

For general spin S0, a time-reversal-invariant zero-field Hamiltonian has n(2n+3) parameters from operator ranks 2, 4, …, 2n, with n = S0 (integer spin) or S0−1/2 (half-integer). chi0, chi2, chi4 are rank k's characters for rotations through 0, π, π/2; nT is the multiplicity in rank k of T₁, the representation of B.

In cubic axes the quartet's Hamiltonian is H = μ[p1 J·B + p2(Jx³Bx + Jy³By + Jz³Bz)], with Bohr magneton μ and dimensionless angular momentum J. In units of μB, aa and bb are the signed splittings of the pairs m = ±3/2 and ±1/2 for B along [001], and cc that of m = ±1/2 along [111]; m is J's projection on the field.
-/

open Real

namespace ParameterCountingAndZeemanSplittingsOf

/-- With n = S0 − 1/2, the zero-field parameter count n(2n + 3) equals (2·S0 − 1)(S0 + 1). -/
theorem half_integer_spin_count_by_substitution (S0 : ℝ) (hS0 : 0 < S0) :
    (S0 - 1 / 2) * (2 * (S0 - 1 / 2) + 3) = (2 * S0 - 1) * (S0 + 1) := by
  ring

/-- The expression S0(2·S0 + 3), the zero-field parameter count for integer spin, equals (2·S0 + 1)(2·S0 + 2)/2 − 1. -/
theorem integer_spin_count_alternative_form (S0 : ℝ) (hS0 : 0 < S0) :
    (2 * S0 + 1) * (2 * S0 + 2) / 2 - 1 = S0 * (2 * S0 + 3) := by
  ring

/-- The expression (2·S0 − 1)(S0 + 1), the zero-field parameter count for half-integer spin, equals (2·S0 + 1)(2·S0)/2 − 1. -/
theorem half_integer_spin_count_alternative_form (S0 : ℝ) (hS0 : 0 < S0) :
    (2 * S0 + 1) * (2 * S0) / 2 - 1 = (2 * S0 - 1) * (S0 + 1) := by
  ring

/-- The character-orthogonality sum for T₁ over the 24 rotations of a cube, (3·chi0 − 9·chi2 + 6·chi4)/24, equals nT = (chi0 − 3·chi2 + 2·chi4)/8. -/
theorem t1_character_sum_simplifies (k chi0 chi2 chi4 nT : ℝ) (hk : 0 < k) (hne : sin (π / 2) ≠ 0) (hne1 : sin (π / 4) ≠ 0)
    (echi0 : chi0 = 2 * k + 1) (echi2 : chi2 = sin ((k + 1 / 2) * π) / sin (π / 2))
    (echi4 : chi4 = sin ((k + 1 / 2) * π / 2) / sin (π / 4))
    (enT : nT = (chi0 - 3 * chi2 + 2 * chi4) / 8) :
    (3 * chi0 - 9 * chi2 + 6 * chi4) / 24 = nT := by
  subst enT echi4 echi2 echi0
  ring

/-- Given the signed splittings aa = 3·p1 + 27·p2/4 and bb = p1 + p2/4 along [001] and cc = p1 + 13·p2/4 along [111], the difference aa − bb equals 2·cc for any Zeeman constants p1 and p2. -/
theorem zeeman_splitting_sum_rule (p1 p2 aa bb cc : ℝ) (eaa : aa = 3 * p1 + 27 * p2 / 4) (ebb : bb = p1 + p2 / 4)
    (ecc : cc = p1 + 13 * p2 / 4) :
    aa - bb = 2 * cc := by
  subst ecc ebb eaa
  ring

end ParameterCountingAndZeemanSplittingsOf
